import Mathlib

/-!
# Exchange isotherm of a metal precursor with returning by-product

A metal precursor exchanges a ligand reversibly on a hydroxylated oxide: MLₙ(g) + OH(s) ⇌ O–MLₙ₋₁(s) + HL(g). Both gases are ideal and share the surface temperature. The sites are equivalent and independent, each either hydroxylated or exchanged.

pM and pH are the constant partial pressures of MLₙ and HL, lam is a common factor multiplying both, and Ks is the dimensionless equilibrium constant. The equilibrium fraction of exchanged sites is taken to be the exchange isotherm Ks·pM/(Ks·pM + pH); th is a desired value of this fraction.

A hydroxyl site exchanges at rate kf·pM and an exchanged site reverts at rate kr·pH, where kf and kr are the forward and reverse rate constants. t is time, tauS = 1/(kf·pM + kr·pH) is the relaxation time, and thS = kf·pM·tauS·(1 − exp(−t/tauS)) is the exchanged fraction at time t on an initially fully hydroxylated surface.
-/

open Real

namespace ExchangeIsothermOfAMetalPrecursor

/-- Multiplying both partial pressures by the same positive factor lam leaves the exchanged fraction given by the isotherm unchanged. -/
theorem isotherm_invariant_under_common_pressure_scaling (pM pH lam Ks : ℝ) (hpM : 0 < pM) (hpH : 0 < pH) (hlam : 0 < lam) (hKs : 0 < Ks) :
    Ks * lam * pM / (Ks * lam * pM + lam * pH) = Ks * pM / (Ks * pM + pH) := by
  field_simp

/-- With the by-product pressure set to pM·Ks·(1 − th)/th, the isotherm returns the desired exchanged fraction th, provided th is positive and the isotherm's denominator is nonzero. -/
theorem byproduct_pressure_gives_desired_exchanged_fraction (pM Ks th : ℝ) (hpM : 0 < pM) (hKs : 0 < Ks) (hth : 0 < th)
    (hne : Ks * pM + pM * Ks * (1 - th) / th ≠ 0) :
    Ks * pM / (Ks * pM + pM * Ks * (1 - th) / th) = th := by
  field_simp
  ring

/-- At every positive time t, the time derivative of the exchanged fraction thS equals the forward flow kf·pM·(1 − thS) minus the reverse flow kr·pH·thS. -/
theorem exponential_relaxation_satisfies_rate_equation (pM pH kf kr t tauS thS : ℝ) (hpM : 0 < pM) (hpH : 0 < pH) (hkf : 0 < kf) (hkr : 0 < kr)
    (ht : 0 < t) (etauS : tauS = 1 / (kf * pM + kr * pH))
    (ethS : thS = kf * pM * tauS * (1 - exp ((-t) / tauS))) :
    deriv (fun t ↦ kf * pM * (1 / (kf * pM + kr * pH)) * (1 - exp ((-t) / (1 / (kf * pM + kr * pH))))) t = kf * pM * (1 - thS) - kr * pH * thS := by
  subst ethS etauS
  have hder : HasDerivAt (fun t ↦ kf * pM * (1 / (kf * pM + kr * pH)) * (1 - exp ((-t) / (1 / (kf * pM + kr * pH))))) _ t :=
    (((hasDerivAt_id' _).fun_neg.div_const (1 / (kf * pM + kr * pH))).exp.const_sub 1).const_mul (kf * pM * (1 / (kf * pM + kr * pH)))
  rw [hder.deriv]
  field_simp
  ring

/-- If the forward rate constant is kf = Ks·kr, the end point of the relaxation, kf·pM/(kf·pM + kr·pH), equals the exchange isotherm Ks·pM/(Ks·pM + pH). -/
theorem kinetic_end_point_equals_isotherm (pM pH Ks kr : ℝ) (hpM : 0 < pM) (hpH : 0 < pH) (hKs : 0 < Ks) (hkr : 0 < kr) :
    Ks * kr * pM * (1 / (Ks * kr * pM + kr * pH)) = Ks * pM / (Ks * pM + pH) := by
  field_simp

end ExchangeIsothermOfAMetalPrecursor
